import Mathlib

/-!
# O₂ capture, release and dissociation at the Si–SiO₂ interface: steady state and error propagation

Dissolved O₂ at fixed concentration cs is captured at identical, independent Si–Si sites (rate constant k1s), then released (rate krs) or dissociated (rate kds). Each site holds at most one molecule, and dissociation exposes a fresh site. The occupied fraction obeys dθ/dt = k1s·cs·(1 − θ) − (krs + kds)·θ. At low coverage, the dissociation rate per site divided by cs is k_eff = k1s·kds/(krs + kds). The factor lam rescales krs and kds together.

The release probability ps = krs/(krs + kds) is estimated from Ns independent trajectories, with binomial variance ps(1 − ps)/Ns. Independently, k_eff is measured with relative standard error ss. Errors are propagated to first order into u = ln k_eff − ln(1 − ps) and v = ln(ps/(1 − ps)), which equal ln k1s and ln(krs/kds), with k_eff and k1s in nm³/ns.
-/

open Real

namespace OCaptureReleaseAndDissociationAt

/-- At the occupied fraction θ = k1s·cs/(k1s·cs + krs + kds), capture exactly balances the loss by release and dissociation. -/
theorem steady_state_occupancy_balances_rates (k1s krs kds cs : ℝ) (hk1s : 0 < k1s) (hkrs : 0 < krs) (hkds : 0 < kds) (hcs : 0 < cs) :
    k1s * cs * (1 - k1s * cs / (k1s * cs + krs + kds)) - (krs + kds) * (k1s * cs / (k1s * cs + krs + kds)) = 0 := by
  field_simp
  ring

/-- Multiplying the release and dissociation rates by the same positive factor lam leaves the effective rate constant k_eff unchanged. -/
theorem effective_rate_invariant_under_common_scaling (k1s krs kds lam : ℝ) (hk1s : 0 < k1s) (hkrs : 0 < krs) (hkds : 0 < kds) (hlam : 0 < lam) :
    k1s * lam * kds / (lam * krs + lam * kds) = k1s * kds / (krs + kds) := by
  field_simp

/-- The squared derivative of v = ln(ps/(1 − ps)) with respect to ps, times the binomial variance ps(1 − ps)/Ns, equals 1/(Ns·ps·(1 − ps)). This is the first-order variance V of v. -/
theorem first_order_variance_of_log_release_odds (Ns ps : ℝ) (hNs : 0 < Ns) (hps : 0 < ps) (hne : 1 - ps ≠ 0)
    (hne1 : Ns * ps * (1 - ps) ≠ 0) :
    (deriv (fun ps ↦ log (ps / (1 - ps))) ps) ^ 2 * ps * (1 - ps) / Ns = 1 / (Ns * ps * (1 - ps)) := by
  have hder : HasDerivAt (fun ps ↦ log (ps / (1 - ps))) _ ps :=
    ((hasDerivAt_id' _).fun_div ((hasDerivAt_id' _).const_sub 1) hne).log (by positivity)
  rw [hder.deriv]
  field_simp
  ring

/-- The product of the derivatives of −ln(1 − ps) and ln(ps/(1 − ps)) with respect to ps, times the binomial variance ps(1 − ps)/Ns, equals 1/(Ns·(1 − ps)). This is the first-order covariance W of u and v. -/
theorem first_order_covariance_from_shared_release_counts (Ns ps : ℝ) (hNs : 0 < Ns) (hps : 0 < ps) (hne : 1 - ps ≠ 0) (hne1 : Ns * (1 - ps) ≠ 0) :
    deriv (fun ps ↦ -log (1 - ps)) ps * deriv (fun ps ↦ log (ps / (1 - ps))) ps * ps * (1 - ps) / Ns = 1 / (Ns * (1 - ps)) := by
  have hder1 : HasDerivAt (fun ps ↦ -log (1 - ps)) _ ps :=
    (((hasDerivAt_id' _).const_sub 1).log hne).fun_neg
  have hder2 : HasDerivAt (fun ps ↦ log (ps / (1 - ps))) _ ps :=
    ((hasDerivAt_id' _).fun_div ((hasDerivAt_id' _).const_sub 1) hne).log (by positivity)
  rw [hder1.deriv, hder2.deriv]
  field_simp
  ring

/-- With the variances U = ss² + ps/(Ns·(1 − ps)) of u and V = 1/(Ns·ps·(1 − ps)) of v, and their covariance W = 1/(Ns·(1 − ps)), the first-order variance U + V − 2W of u − v equals ss² + (1 − ps)/(Ns·ps). -/
theorem first_order_variance_of_difference_simplifies (ss Ns ps : ℝ) (hss : 0 < ss) (hNs : 0 < Ns) (hps : 0 < ps) (hne : Ns * (1 - ps) ≠ 0)
    (hne1 : Ns * ps * (1 - ps) ≠ 0) :
    ss ^ 2 + ps / (Ns * (1 - ps)) + 1 / (Ns * ps * (1 - ps)) - 2 / (Ns * (1 - ps)) = ss ^ 2 + (1 - ps) / (Ns * ps) := by
  grind

end OCaptureReleaseAndDissociationAt
